import Mathlib

/-!
# Character sums and the hook-content formula for the spin multiplets of four atoms

Four fermionic atoms, such as ⁸⁷Sr, occupy four sites, one on each. In the theorems n is the number of spin states per atom (10 for ⁸⁷Sr), treated as a positive real number. The spin space splits into blocks labelled by four-box Young diagrams λ. By character orthogonality, the SU(n) multiplet of shape λ has dimension (1/24) Σ χ_λ(σ) n^ν(σ), summed over the 24 site permutations σ, where χ_λ is the character and ν(σ) counts cycles, including fixed points. Each left side is this sum, with the character values taken as given. Each right side is the hook-content expression: the product of n + c over the boxes, with content c = column − row, divided by the product of the hook lengths. The hook products for [4], [3,1], [2,2], [2,1,1] and [1,1,1,1] are hp4, hp31, hp22, hp211 and hp1111, with values given as hypotheses.
-/

open Real

namespace CharacterSumsAndTheHookContent

/-- For the totally symmetric shape [4], the character sum for the multiplet dimension equals n(n + 1)(n + 2)(n + 3) divided by the hook product 4·3·2·1. -/
theorem character_sum_eq_hook_content_shape_4 (n hp4 : ℝ) (hn : 0 < n) (ehp4 : hp4 = 4 * 3 * 2 * 1) :
    (n ^ 4 + 6 * n ^ 3 + 3 * n ^ 2 + 8 * n ^ 2 + 6 * n) / 24 = n * (n + 1) * (n + 2) * (n + 3) / hp4 := by
  subst ehp4
  ring

/-- For the shape [3,1], the character sum for the multiplet dimension equals n(n + 1)(n + 2)(n − 1) divided by the hook product 4·2·1·1. -/
theorem character_sum_eq_hook_content_shape_3_1 (n hp31 : ℝ) (hn : 0 < n) (ehp31 : hp31 = 4 * 2 * 1 * 1) :
    (3 * n ^ 4 + 6 * n ^ 3 - 3 * n ^ 2 - 6 * n) / 24 = n * (n + 1) * (n + 2) * (n - 1) / hp31 := by
  subst ehp31
  ring

/-- For the shape [2,2], the character sum for the multiplet dimension equals n²(n + 1)(n − 1) divided by the hook product 3·2·2·1. -/
theorem character_sum_eq_hook_content_shape_2_2 (n hp22 : ℝ) (hn : 0 < n) (ehp22 : hp22 = 3 * 2 * 2 * 1) :
    (2 * n ^ 4 + 6 * n ^ 2 - 8 * n ^ 2) / 24 = n ^ 2 * (n + 1) * (n - 1) / hp22 := by
  subst ehp22
  ring

/-- For the shape [2,1,1], the character sum for the multiplet dimension equals n(n + 1)(n − 1)(n − 2) divided by the hook product 4·1·2·1. -/
theorem character_sum_eq_hook_content_shape_2_1_1 (n hp211 : ℝ) (hn : 0 < n) (ehp211 : hp211 = 4 * 1 * 2 * 1) :
    (3 * n ^ 4 - 6 * n ^ 3 - 3 * n ^ 2 + 6 * n) / 24 = n * (n + 1) * (n - 1) * (n - 2) / hp211 := by
  subst ehp211
  ring

/-- For the totally antisymmetric shape [1,1,1,1], the character sum for the multiplet dimension equals n(n − 1)(n − 2)(n − 3) divided by the hook product 4·3·2·1. -/
theorem character_sum_eq_hook_content_shape_1_1_1_1 (n hp1111 : ℝ) (hn : 0 < n) (ehp1111 : hp1111 = 4 * 3 * 2 * 1) :
    (n ^ 4 - 6 * n ^ 3 + 3 * n ^ 2 + 8 * n ^ 2 - 6 * n) / 24 = n * (n - 1) * (n - 2) * (n - 3) / hp1111 := by
  subst ehp1111
  ring

end CharacterSumsAndTheHookContent
